import Mathlib

/-!
# Inflation of the mean EUV contact failure rate by Gaussian width variation

In an EUV exposure, the width x of a contact is Gaussian with mean x₀ and standard deviation s. A contact fails with probability min{1, p₀·exp(−k(x−x₀))}, where k > 0 and 0 < p₀ < 1; the cap at one acts below the width x_c. The symbols are z = (x−x₀)/s, A = ks, Q = ln(1/p₀) and B = (x₀−x_c)/s = Q/A.

The following averages are taken as given. Without the cap, the mean failure probability is p₀ times the inflation factor exp(A²/2). With the cap, for B ≫ 1 and A−B ≫ 1, the mean has the leading exponent −Q²/(2A²). Adding the curvature term −c(x−x₀)²/2 to the logarithm of the uncapped law changes the inflation factor to exp(A²/(2(1+T)))/√(1+T), where T = cs². The theorems are algebra and calculus steps concerning these expressions.
-/

open Real

namespace InflationOfTheMeanEuvContact

/-- The exponent −Az − z²/2 of the Gaussian weighted by the uncapped failure law equals A²/2 plus the exponent of a unit-width Gaussian centred at z = −A. -/
theorem failure_weighted_gaussian_exponent_completed_square (z A : ℝ) (hA : 0 < A) :
    (-A) * z - z ^ 2 / 2 = A ^ 2 / 2 - (z + A) ^ 2 / 2 := by
  ring

/-- The logarithmic sensitivity of the uncapped inflation factor exp(A²/2) to A, that is, A times the derivative of its logarithm with respect to A, equals A². -/
theorem inflation_factor_log_sensitivity_eq_sq (A : ℝ) (hA : 0 < A) :
    A * deriv (fun A ↦ log (exp (A ^ 2 / 2))) A = A ^ 2 := by
  have hder : HasDerivAt (fun A ↦ log (exp (A ^ 2 / 2))) _ A :=
    (((hasDerivAt_id' _).fun_pow 2).div_const 2).exp.log (by positivity)
  rw [hder.deriv]
  field_simp
  ring

/-- The exponent −AB of p₀, the exponent A²/2 of the uncapped inflation factor and the Gaussian exponent at B − A add up to −B²/2, the Gaussian exponent at the onset of the cap. -/
theorem exponents_sum_to_gaussian_exponent_at_cap (A B : ℝ) (hA : 0 < A) (hB : 0 < B) :
    (-A) * B + A ^ 2 / 2 - (B - A) ^ 2 / 2 = (-B ^ 2) / 2 := by
  ring

/-- The expression −Q²/(2A²) for the leading exponent of the capped mean takes the value −Q/2 at the crossover A = √Q. -/
theorem capped_exponent_value_at_crossover (Q : ℝ) (hQ : 0 < Q) :
    (-Q ^ 2) / (2 * (√Q) ^ 2) = (-Q) / 2 := by
  grind

/-- At fixed Q, the derivative of the exponent −Q²/(2A²) with respect to A equals √Q at the crossover A = √Q. -/
theorem capped_exponent_slope_at_crossover (Q : ℝ) (hQ : 0 < Q) :
    deriv (fun A ↦ (-Q ^ 2) / (2 * A ^ 2)) (√Q) = √Q := by
  have hder : HasDerivAt (fun A ↦ (-Q ^ 2) / (2 * A ^ 2)) _ (√Q) :=
    (hasDerivAt_const _ (-Q ^ 2)).fun_div (((hasDerivAt_id' _).fun_pow 2).const_mul 2) (by positivity)
  rw [hder.deriv]
  grind

/-- For the curved failure law, the logarithm of the inflation factor, A²/(2(1+T)) − ln(1+T)/2, has derivative −(1+A²)/2 with respect to T at T = 0. -/
theorem log_inflation_factor_slope_at_zero_curvature (A : ℝ) (hA : 0 < A) :
    deriv (fun T ↦ A ^ 2 / (2 * (1 + T)) - log (1 + T) / 2) 0 = (-(1 + A ^ 2)) / 2 := by
  have hder : HasDerivAt (fun T ↦ A ^ 2 / (2 * (1 + T)) - log (1 + T) / 2) _ 0 :=
    ((hasDerivAt_const _ (A ^ 2)).fun_div (((hasDerivAt_id' _).const_add 1).const_mul 2) (by positivity)).fun_sub ((((hasDerivAt_id' _).const_add 1).log (by positivity)).div_const 2)
  rw [hder.deriv]
  ring

end InflationOfTheMeanEuvContact
